import Mathlib

/-!
# Hole transport and transit time in an n-type layer without electron current

Holes enter a uniformly doped n-type semiconductor layer at one face and are collected at the other, where their density is zero. The state is steady and isothermal, carriers are non-degenerate, and recombination and electron current are absent. The electron density is taken as hole density plus donor density Nv. muv is the hole mobility, Vv the thermal voltage kT/q, qv the elementary charge, ev the permittivity and Jv the hole current density. The hole density is pv, or prof = av·exp(−bv·x) for a sample profile at distance x from the injecting face. slope is the derivative of the hole density with respect to x; field and fieldp are the electric field. u is the hole density at the injecting face divided by Nv, h = 2u − ln(1 + u), and tf is the transit time in units of thickness²/(muv·Vv).
-/

open Real

namespace HoleTransportAndTransitTimeIn

/-- For an exponential hole profile in the field that cancels the electron current, hole drift and diffusion add up to −μV(2p + N)/(p + N) · dp/dx. This sum is the hole current density divided by the elementary charge. -/
theorem hole_drift_plus_diffusion_for_exponential_profile (x Nv av bv muv Vv prof field : ℝ) (hx : 0 < x) (hNv : 0 < Nv) (hav : 0 < av)
    (hbv : 0 < bv) (hmuv : 0 < muv) (hVv : 0 < Vv) (eprof : prof = av * exp ((-bv) * x))
    (efield : field = (-Vv) * deriv (fun x ↦ av * exp ((-bv) * x) + Nv) x / (prof + Nv)) :
    muv * prof * field - muv * Vv * deriv (fun x ↦ av * exp ((-bv) * x)) x = (-muv) * Vv * (2 * prof + Nv) / (prof + Nv) * deriv (fun x ↦ av * exp ((-bv) * x)) x := by
  subst efield eprof
  have hder1 : HasDerivAt (fun x ↦ av * exp ((-bv) * x) + Nv) _ x :=
    (((hasDerivAt_id' _).const_mul (-bv)).exp.const_mul av).add_const Nv
  have hder2 : HasDerivAt (fun x ↦ av * exp ((-bv) * x)) _ x :=
    ((hasDerivAt_id' _).const_mul (-bv)).exp.const_mul av
  rw [hder1.deriv, hder2.deriv]
  field_simp
  ring

/-- The integrand p(2p + N)/(p + N) of the stored hole charge equals 2p − N + N²/(p + N). -/
theorem stored_charge_integrand_decomposition (pv Nv : ℝ) (hpv : 0 < pv) (hNv : 0 < Nv) :
    pv * (2 * pv + Nv) / (pv + Nv) = 2 * pv - Nv + Nv ^ 2 / (pv + Nv) := by
  field_simp
  ring

/-- For an exponential hole profile, −μV times the gradient of the product of hole and electron densities, divided by the electron density, equals −μV(2p + N)/(p + N) · dp/dx. -/
theorem density_product_gradient_form_for_exponential_profile (x Nv av bv muv Vv prof : ℝ) (hx : 0 < x) (hNv : 0 < Nv) (hav : 0 < av) (hbv : 0 < bv)
    (hmuv : 0 < muv) (hVv : 0 < Vv) (eprof : prof = av * exp ((-bv) * x)) :
    (-muv) * Vv * deriv (fun x ↦ av * exp ((-bv) * x) * (av * exp ((-bv) * x) + Nv)) x / (prof + Nv) = (-muv) * Vv * (2 * prof + Nv) / (prof + Nv) * deriv (fun x ↦ av * exp ((-bv) * x)) x := by
  subst eprof
  have hder1 : HasDerivAt (fun x ↦ av * exp ((-bv) * x) * (av * exp ((-bv) * x) + Nv)) _ x :=
    (((hasDerivAt_id' _).const_mul (-bv)).exp.const_mul av).fun_mul ((((hasDerivAt_id' _).const_mul (-bv)).exp.const_mul av).add_const Nv)
  have hder2 : HasDerivAt (fun x ↦ av * exp ((-bv) * x)) _ x :=
    ((hasDerivAt_id' _).const_mul (-bv)).exp.const_mul av
  rw [hder1.deriv, hder2.deriv]
  ring

/-- The scaled transit time (u(u + 1) − h)/h², with h = 2u − ln(1 + u), equals (u² − u + ln(1 + u))/(2u − ln(1 + u))². -/
theorem transit_time_forms_agree (u h tf : ℝ) (hu : 0 < u) (hne : (2 * u - log (1 + u)) ^ 2 ≠ 0) (hne1 : h ^ 2 ≠ 0)
    (eh : h = 2 * u - log (1 + u))
    (etf : tf = (u ^ 2 - u + log (1 + u)) / (2 * u - log (1 + u)) ^ 2) :
    (u * (u + 1) - h) / h ^ 2 = tf := by
  subst etf eh
  ring

/-- If the hole density gradient is −J(p + N)/(qμV(2p + N)), the field −V/(p + N) · dp/dx equals J/(qμ(2p + N)). -/
theorem field_from_current_and_hole_density (pv Nv muv Vv Jv qv fieldp slope : ℝ) (hpv : 0 < pv) (hNv : 0 < Nv) (hmuv : 0 < muv)
    (hVv : 0 < Vv) (hJv : 0 < Jv) (hqv : 0 < qv)
    (efieldp : fieldp = Jv / (qv * muv * (2 * pv + Nv)))
    (eslope : slope = (-Jv) * (pv + Nv) / (qv * muv * Vv * (2 * pv + Nv))) :
    (-Vv) * slope / (pv + Nv) = fieldp := by
  subst eslope efieldp
  field_simp

/-- For the field J/(qμ(2p + N)) and the hole density gradient −J(p + N)/(qμV(2p + N)), the permittivity times the field gradient, divided by q(p + N), equals 2εJ²/(q³μ²V(2p + N)³). This is the space charge relative to the electron charge density in magnitude. -/
theorem relative_space_charge_from_field_gradient (pv Nv muv Vv Jv qv ev slope : ℝ) (hpv : 0 < pv) (hNv : 0 < Nv) (hmuv : 0 < muv)
    (hVv : 0 < Vv) (hJv : 0 < Jv) (hqv : 0 < qv) (hev : 0 < ev)
    (eslope : slope = (-Jv) * (pv + Nv) / (qv * muv * Vv * (2 * pv + Nv))) :
    ev * deriv (fun pv ↦ Jv / (qv * muv * (2 * pv + Nv))) pv * slope / (qv * (pv + Nv)) = 2 * ev * Jv ^ 2 / (qv ^ 3 * muv * muv * Vv * (2 * pv + Nv) ^ 3) := by
  subst eslope
  have hder : HasDerivAt (fun pv ↦ Jv / (qv * muv * (2 * pv + Nv))) _ pv :=
    (hasDerivAt_const _ Jv).fun_div ((((hasDerivAt_id' _).const_mul 2).add_const Nv).const_mul (qv * muv)) (by positivity)
  rw [hder.deriv]
  field_simp
  ring

end HoleTransportAndTransitTimeIn
